import Mathlib

/-!
# Triangle cosines and Coulomb potential of a two-electron ion in Hylleraas coordinates

Two nonrelativistic electrons move around a fixed point nucleus of charge Zs, as in Li⁺. In atomic units, ra and rb are the distances of electrons 1 and 2 from the nucleus, u is the distance between the electrons, and the potential energy is −Zs/ra − Zs/rb + 1/u. The Hylleraas coordinates are s = ra + rb, t = ra − rb and u. For S states the volume element is π²w ds dt du, with weight w = u(s² − t²).

The quantities gam1 = (u² + st)/(u(s + t)) and gam2 = (u² − st)/(u(s − t)) are the cosines of the interior angles at electrons 1 and 2 in the triangle formed by the three particles. Their sum and difference are the coefficients of the cross terms in the kinetic energy density. The theorems are algebraic identities, assuming positive s, t, u, Zs and nonzero denominators.
-/

open Real

namespace TriangleCosinesAndCoulombPotentialOf

/-- The law-of-cosines expression (u² + ra² − rb²)/(2·ra·u) for the angle at electron 1 equals gam1 = (u² + st)/(u(s + t)). -/
theorem cosine_at_first_electron_in_hylleraas_coordinates (s t u gam1 ra rb : ℝ) (hs : 0 < s) (ht : 0 < t) (hu : 0 < u)
    (egam1 : gam1 = (u ^ 2 + s * t) / (u * (s + t))) (era : ra = (s + t) / 2)
    (erb : rb = (s - t) / 2) :
    (u ^ 2 + ra ^ 2 - rb ^ 2) / (2 * ra * u) = gam1 := by
  subst erb era egam1
  ring

/-- The law-of-cosines expression (u² + rb² − ra²)/(2·rb·u) for the angle at electron 2 equals gam2 = (u² − st)/(u(s − t)). -/
theorem cosine_at_second_electron_in_hylleraas_coordinates (s t u gam2 ra rb : ℝ) (hs : 0 < s) (ht : 0 < t) (hu : 0 < u) (hne : u * (s - t) ≠ 0)
    (hne1 : 2 * rb * u ≠ 0) (egam2 : gam2 = (u ^ 2 - s * t) / (u * (s - t)))
    (era : ra = (s + t) / 2) (erb : rb = (s - t) / 2) :
    (u ^ 2 + rb ^ 2 - ra ^ 2) / (2 * rb * u) = gam2 := by
  subst erb era egam2
  ring

/-- The sum of the cosines of the angles at the two electrons is 2s(u² − t²) divided by the volume weight w. -/
theorem sum_of_cosines_with_weight_as_denominator (s t u gam1 gam2 w : ℝ) (hs : 0 < s) (ht : 0 < t) (hu : 0 < u) (hne : u * (s - t) ≠ 0)
    (hne1 : w ≠ 0) (egam1 : gam1 = (u ^ 2 + s * t) / (u * (s + t)))
    (egam2 : gam2 = (u ^ 2 - s * t) / (u * (s - t))) (ew : w = u * (s ^ 2 - t ^ 2)) :
    gam1 + gam2 = 2 * s * (u ^ 2 - t ^ 2) / w := by
  subst ew egam2 egam1
  grind

/-- The cosine of the angle at electron 1 minus that at electron 2 is 2t(s² − u²) divided by the volume weight w. -/
theorem difference_of_cosines_with_weight_as_denominator (s t u gam1 gam2 w : ℝ) (hs : 0 < s) (ht : 0 < t) (hu : 0 < u) (hne : u * (s - t) ≠ 0)
    (hne1 : w ≠ 0) (egam1 : gam1 = (u ^ 2 + s * t) / (u * (s + t)))
    (egam2 : gam2 = (u ^ 2 - s * t) / (u * (s - t))) (ew : w = u * (s ^ 2 - t ^ 2)) :
    gam1 - gam2 = 2 * t * (s ^ 2 - u ^ 2) / w := by
  subst ew egam2 egam1
  grind

/-- The Coulomb potential energy, made up of the two nuclear attractions and the repulsion between the electrons, multiplied by the volume weight w equals the polynomial −(4·Zs·s·u − s² + t²). -/
theorem weight_times_coulomb_potential_is_polynomial (s t u Zs ra rb w : ℝ) (hs : 0 < s) (ht : 0 < t) (hu : 0 < u) (hZs : 0 < Zs)
    (hne : rb ≠ 0) (era : ra = (s + t) / 2) (erb : rb = (s - t) / 2)
    (ew : w = u * (s ^ 2 - t ^ 2)) :
    w * ((-Zs) / ra - Zs / rb + 1 / u) = -(4 * Zs * s * u - s ^ 2 + t ^ 2) := by
  subst ew erb era
  grind

end TriangleCosinesAndCoulombPotentialOf
